import Mathlib

/-!
# Dislocation loop in a columnar grain of a thin film: energy slope and yield stress at the critical grain length

A dislocation loop enters a columnar grain of a stressed film from the free surface. It spans the grain width dd and leaves line along its two sides and its leading segment, at a constant energy Wl per length. The Burgers vector has length bb, and sg is the constant resolved shear stress on the slip system. After gliding a distance x, the loop has changed the energy by Wl·(dd + 2x) − sg·bb·dd·x.

At yield, the work on the completed loop equals its line energy. Let hh be the film thickness and ph the angle between the glide-plane normal and the film normal. Up to a common factor, the yield stress is sin(ph)/hh + 2/dd if the loop reaches the interface. It is cos(ph)/ℓ + 2/dd if the grain length ℓ is so short that the loop stops at the grain's end boundary.
-/

open Real

namespace DislocationLoopInAColumnarGrain

/-- The derivative of the loop's energy change with respect to the glide distance x equals bb·dd times the difference 2·Wl/(bb·dd) − sg between a threshold stress and the resolved shear stress. -/
theorem loop_energy_slope_with_glide_distance (sg bb Wl dd x : ℝ) (hsg : 0 < sg) (hbb : 0 < bb) (hWl : 0 < Wl) (hdd : 0 < dd)
    (hx : 0 < x) :
    deriv (fun x ↦ Wl * (dd + 2 * x) - sg * bb * dd * x) x = bb * dd * (2 * Wl / (bb * dd) - sg) := by
  have hder : HasDerivAt (fun x ↦ Wl * (dd + 2 * x) - sg * bb * dd * x) _ x :=
    ((((hasDerivAt_id' _).const_mul 2).const_add dd).const_mul Wl).fun_sub ((hasDerivAt_id' _).const_mul (sg * bb * dd))
  rw [hder.deriv]
  field_simp

/-- At the grain length ℓ = hh·cos(ph)/sin(ph), the short-grain expression cos(ph)/ℓ + 2/dd for the yield stress equals the long-grain expression sin(ph)/hh + 2/dd, both taken without their common factor. -/
theorem short_and_long_grain_yield_agree_at_critical_length (hh dd ph : ℝ) (hhh : 0 < hh) (hdd : 0 < dd) (hph : 0 < ph)
    (hne : hh * cos ph / sin ph ≠ 0) (hne1 : sin ph ≠ 0) :
    cos ph / (hh * cos ph / sin ph) + 2 / dd = sin ph / hh + 2 / dd := by
  grind

end DislocationLoopInAColumnarGrain
